import Mathlib

/-!
# Isolated dopants with correlated placement: algebraic steps of the first-order correction

Dopants occupy a fraction x of a crystal's sites. Each site has a shell of zz neighbours. Two sites in each other's shells form a shell pair, and mm counts the shell pairs inside one shell. A dopant is active if its shell holds no other dopant. Dopants interact only on shell pairs, with energy u (positive for repulsion). The arrangement equilibrates at temperature T and then freezes, and t = u/(k_B·T).

Two results, to first order in t at fixed x, are taken as given. Both sites of a shell pair are occupied with probability x²(1−t(1−x)²). The number of active dopants per site is x(1−x)^zz·(1+t·b(x)), with correction coefficient b(x) = zz·x(1−x) − mm·x². For random placement (t = 0), this number peaks at x = 1/(zz+1).
-/

open Real

namespace IsolatedDopantsWithCorrelatedPlacementAlgebraic

/-- For x > 0, the first-order probability that neither site of a shell pair holds a dopant, written as 1 − 2x plus the probability x²(1 − t(1 − x)²) that both do, equals (1 − x)²(1 − t·x²). -/
theorem empty_shell_pair_probability_factorises (x t : ℝ) (hx : 0 < x) :
    1 - 2 * x + x ^ 2 * (1 - t * (1 - x) ^ 2) = (1 - x) ^ 2 * (1 - t * x ^ 2) := by
  ring

/-- For positive zz and mm, the correction coefficient b at the best dopant fraction for random placement, x = 1/(zz + 1), equals (zz² − mm)/(zz + 1)². -/
theorem correction_coefficient_at_random_optimum (zz mm : ℝ) (hzz : 0 < zz) (hmm : 0 < mm) :
    zz * (1 / (zz + 1)) * (1 - 1 / (zz + 1)) - mm * (1 / (zz + 1)) ^ 2 = (zz ^ 2 - mm) / (zz + 1) ^ 2 := by
  field_simp
  ring

/-- For positive zz and mm, the derivative of the correction coefficient b with respect to the dopant fraction x, taken at x = 1/(zz + 1), equals (zz(zz − 1) − 2·mm)/(zz + 1). -/
theorem correction_coefficient_slope_at_random_optimum (zz mm : ℝ) (hzz : 0 < zz) (hmm : 0 < mm) :
    deriv (fun x ↦ zz * x * (1 - x) - mm * x ^ 2) (1 / (zz + 1)) = (zz * (zz - 1) - 2 * mm) / (zz + 1) := by
  have hder : HasDerivAt (fun x ↦ zz * x * (1 - x) - mm * x ^ 2) _ (1 / (zz + 1)) :=
    (((hasDerivAt_id' _).const_mul zz).fun_mul ((hasDerivAt_id' _).const_sub 1)).fun_sub (((hasDerivAt_id' _).fun_pow 2).const_mul mm)
  rw [hder.deriv]
  grind

end IsolatedDopantsWithCorrelatedPlacementAlgebraic
